import Mathlib

/-!
# Steady-state removal of silicon nitride in a CF₄/O₂/N₂ downstream plasma

A planar Si₃N₄ deposit is removed by a CF₄/O₂/N₂ downstream plasma. A is the silicon removal rate per area if every surface site were silicon, and B is the nitrogen removal rate per area if every site were nitrogen; both count atoms per area and time and are constant and positive. Each element is assumed to leave at a rate proportional to its site fraction, and the two fractions sum to one. In the steady state, silicon and nitrogen leave in the ratio 3:4. The flux of removed Si₃N₄ formula units is then 1/(3/A + 4/B) = A·B/(3·B + 4·A), and the silicon site fraction is 3·B/(3·B + 4·A). The silicon-limited flux is A/3 and the nitrogen-limited flux is B/4; they are equal at the crossover A = 3·B/4.
-/

open Real

namespace SteadyStateRemovalOfSiliconNitride

/-- The silicon-limited flux A/3, divided by 1 + 4A/(3B), equals the steady-state flux of removed Si₃N₄ formula units. -/
theorem flux_from_silicon_limit (A B : ℝ) (hA : 0 < A) (hB : 0 < B) :
    A / 3 / (1 + 4 * A / (3 * B)) = 1 / (3 / A + 4 / B) := by
  field_simp

/-- The nitrogen-limited flux B/4, divided by 1 + 3B/(4A), equals the steady-state flux of removed Si₃N₄ formula units. -/
theorem flux_from_nitrogen_limit (A B : ℝ) (hA : 0 < A) (hB : 0 < B) :
    B / 4 / (1 + 3 * B / (4 * A)) = 1 / (3 / A + 4 / B) := by
  field_simp
  ring

/-- At the crossover A = 3B/4, the flux of removed Si₃N₄ formula units is B/8. -/
theorem flux_at_crossover (B : ℝ) (hB : 0 < B) :
    3 * B / 4 * B / (3 * B + 4 * (3 * B / 4)) = B / 8 := by
  field_simp
  ring

end SteadyStateRemovalOfSiliconNitride
